import Mathlib

/-!
# Hole yield of a photoelectrochemically etched n-type semiconductor

Light enters a planar n-type semiconductor in contact with an etchant, and each absorbed photon creates one electron-hole pair. The generation rate decays exponentially with depth, with absorption coefficient al. All holes from the depletion layer, of width w, reach the surface. In the neutral region behind it, holes diffuse and recombine with diffusion length el. Their density is stationary, vanishes at the edge of the depletion layer and tends to zero at large depth; thermal holes are neglected. The hole yield, the number of holes reaching the surface per absorbed photon, is then 1 − exp(−al·w)/(1 + al·el). The weak-absorption asymptote al·(w + el) meets full yield, 1, at the crossover al = 1/(w + el). With s = w/(w + el), the hole yield there is 1 − exp(−s)/(2 − s).
-/

open Real

namespace HoleYieldOfAPhotoelectrochemicallyEtched

/-- The derivative of the hole yield with respect to the absorption coefficient, taken at zero absorption coefficient, is the sum of the depletion width and the diffusion length. -/
theorem deriv_hole_yield_at_zero_absorption (w el : ℝ) (hw : 0 < w) (hel : 0 < el) (hne : 1 + 0 * el ≠ 0) :
    deriv (fun al ↦ 1 - exp ((-al) * w) / (1 + al * el)) 0 = w + el := by
  have hder : HasDerivAt (fun al ↦ 1 - exp ((-al) * w) / (1 + al * el)) _ 0 :=
    (((hasDerivAt_id' _).fun_neg.mul_const w).exp.fun_div (((hasDerivAt_id' _).mul_const el).const_add 1) (by positivity)).const_sub 1
  rw [hder.deriv]
  simp
  ring

/-- The derivative of the hole yield at the crossover with respect to s, the share of the depletion width in the sum of the two lengths, is (1 − s)·exp(−s)/(2 − s)². -/
theorem deriv_crossover_yield_wrt_depletion_share (s : ℝ) (hs : 0 < s) (hne : 2 - s ≠ 0) (hne1 : (2 - s) ^ 2 ≠ 0) :
    deriv (fun s ↦ 1 - exp (-s) / (2 - s)) s = (1 - s) * exp (-s) / (2 - s) ^ 2 := by
  have hder : HasDerivAt (fun s ↦ 1 - exp (-s) / (2 - s)) _ s :=
    ((hasDerivAt_id' _).fun_neg.exp.fun_div ((hasDerivAt_id' _).const_sub 2) hne).const_sub 1
  rw [hder.deriv]
  ring

end HoleYieldOfAPhotoelectrochemicallyEtched
